import Mathlib

/-!
# Half-oxidation time and induction period of autocatalytic hydride oxidation

A hydrogen-terminated, oxide-free silicon surface meets an oxidizing rinse; t is the time since exposure began. Its equivalent sites oxidize irreversibly, and th is the oxidized fraction (coverage). Each remaining hydride is attacked directly at rate k0 and, promoted by existing oxide, at rate k1·th, with positive constants k0 and k1. The model's rate equation is therefore d(th)/dt = (k0 + k1·th)(1 − th).

Summing the histories of one site on an infinitely large surface gives the probability S = (k0 + k1)/(k0·exp((k0 + k1)t) + k1) that it is still a hydride; this expression is taken as given.

For k1 > k0 there is an induction period, and the oxidation rate peaks at the coverage θ* = (k1/k0 − 1)/(2k1/k0). The variable z stands for the ratio k1/k0, and log is the natural logarithm.
-/

open Real

namespace HalfOxidationTimeAndInductionPeriod

/-- For positive coverage th ≠ 1, the reciprocal of the oxidation rate (k0 + k1·th)(1 − th) equals the sum of k1/(k0 + k1·th) and 1/(1 − th), divided by k0 + k1. -/
theorem inverse_oxidation_rate_partial_fractions (k0 k1 th : ℝ) (hk0 : 0 < k0) (hk1 : 0 < k1) (hth : 0 < th)
    (hne : (k0 + k1 * th) * (1 - th) ≠ 0) (hne1 : 1 - th ≠ 0) :
    1 / ((k0 + k1 * th) * (1 - th)) = (k1 / (k0 + k1 * th) + 1 / (1 - th)) / (k0 + k1) := by
  field_simp
  ring

/-- For positive coverage th ≠ 1, the derivative with respect to th of the time-to-coverage expression log((1 + (k1/k0)·th)/(1 − th))/(k0 + k1) is the reciprocal of the oxidation rate. -/
theorem deriv_time_to_coverage_eq_inverse_rate (k0 k1 th : ℝ) (hk0 : 0 < k0) (hk1 : 0 < k1) (hth : 0 < th) (hne : 1 - th ≠ 0)
    (hne1 : (k0 + k1 * th) * (1 - th) ≠ 0) :
    deriv (fun th ↦ log ((1 + k1 / k0 * th) / (1 - th)) / (k0 + k1)) th = 1 / ((k0 + k1 * th) * (1 - th)) := by
  have hder : HasDerivAt (fun th ↦ log ((1 + k1 / k0 * th) / (1 - th)) / (k0 + k1)) _ th :=
    (((((hasDerivAt_id' _).const_mul (k1 / k0)).const_add 1).fun_div ((hasDerivAt_id' _).const_sub 1) hne).log (by positivity)).div_const (k0 + k1)
  rw [hder.deriv]
  field_simp
  ring

/-- At coverage 1/2, the time-to-coverage expression equals log(2 + k1/k0)/(k0 + k1). -/
theorem time_to_half_coverage (k0 k1 : ℝ) (hk0 : 0 < k0) (hk1 : 0 < k1) :
    log ((1 + k1 / k0 * (1 / 2)) / (1 - 1 / 2)) / (k0 + k1) = log (2 + k1 / k0) / (k0 + k1) := by
  ring

/-- For t > 0, the coverage curve (exp((k0 + k1)t) − 1)/(exp((k0 + k1)t) + k1/k0) satisfies the rate equation d(th)/dt = (k0 + k1·th)(1 − th). -/
theorem coverage_curve_satisfies_rate_equation (k0 k1 t : ℝ) (hk0 : 0 < k0) (hk1 : 0 < k1) (ht : 0 < t) :
    deriv (fun t ↦ (exp ((k0 + k1) * t) - 1) / (exp ((k0 + k1) * t) + k1 / k0)) t = (k0 + k1 * (exp ((k0 + k1) * t) - 1) / (exp ((k0 + k1) * t) + k1 / k0)) * (1 - (exp ((k0 + k1) * t) - 1) / (exp ((k0 + k1) * t) + k1 / k0)) := by
  have hder : HasDerivAt (fun t ↦ (exp ((k0 + k1) * t) - 1) / (exp ((k0 + k1) * t) + k1 / k0)) _ t :=
    (((hasDerivAt_id' _).const_mul (k0 + k1)).exp.sub_const 1).fun_div (((hasDerivAt_id' _).const_mul (k0 + k1)).exp.add_const (k1 / k0)) (by positivity)
  rw [hder.deriv]
  field_simp
  ring

/-- For t > 0, one minus the hydride survival probability S equals the coverage curve (exp((k0 + k1)t) − 1)/(exp((k0 + k1)t) + k1/k0). -/
theorem one_sub_survival_eq_coverage_curve (k0 k1 t : ℝ) (hk0 : 0 < k0) (hk1 : 0 < k1) (ht : 0 < t) :
    1 - (k0 + k1) / (k0 * exp ((k0 + k1) * t) + k1) = (exp ((k0 + k1) * t) - 1) / (exp ((k0 + k1) * t) + k1 / k0) := by
  field_simp
  ring

/-- At positive coverage, the derivative of the oxidation rate with respect to the coverage th is k1 − k0 − 2·k1·th. -/
theorem deriv_oxidation_rate_wrt_coverage (k0 k1 th : ℝ) (hk0 : 0 < k0) (hk1 : 0 < k1) (hth : 0 < th) :
    deriv (fun th ↦ (k0 + k1 * th) * (1 - th)) th = k1 - k0 - 2 * k1 * th := by
  have hder : HasDerivAt (fun th ↦ (k0 + k1 * th) * (1 - th)) _ th :=
    (((hasDerivAt_id' _).const_mul k1).const_add k0).fun_mul ((hasDerivAt_id' _).const_sub 1)
  rw [hder.deriv]
  ring

/-- At th = θ*, the oxidation rate (k0 + k1·th)(1 − th) equals (k0 + k1)²/(4k1). -/
theorem oxidation_rate_at_theta_star (k0 k1 : ℝ) (hk0 : 0 < k0) (hk1 : 0 < k1) :
    (k0 + k1 * ((k1 / k0 - 1) / (2 * k1 / k0))) * (1 - (k1 / k0 - 1) / (2 * k1 / k0)) = (k0 + k1) ^ 2 / (4 * k1) := by
  field_simp
  ring

/-- At th = θ* = (z − 1)/(2z), the argument (1 + z·th)/(1 − th) of the logarithm in the time-to-coverage expression equals the rate ratio z. -/
theorem time_log_argument_at_theta_star_eq_rate_ratio (z : ℝ) (hz : 0 < z) (hne : 1 - (z - 1) / (2 * z) ≠ 0) :
    (1 + z * ((z - 1) / (2 * z))) / (1 - (z - 1) / (2 * z)) = z := by
  grind

/-- The coverage θ* divided by the oxidation rate there, (k0 + k1)²/(4k1), equals 2(k1/k0 − 1)/(k1/k0 + 1) divided by k0 + k1. -/
theorem theta_star_div_rate_at_theta_star (k0 k1 : ℝ) (hk0 : 0 < k0) (hk1 : 0 < k1) :
    (k1 / k0 - 1) / (2 * k1 / k0) / ((k0 + k1) ^ 2 / (4 * k1)) = 2 * (k1 / k0 - 1) / (k1 / k0 + 1) / (k0 + k1) := by
  field_simp
  ring

end HalfOxidationTimeAndInductionPeriod
